import Mathlib

/-!
# Slip flow of a gas in a round tube

An ideal gas at uniform temperature flows steadily and laminarly through a round tube of radius a and may slip at the wall. Inertia and end effects are neglected, and the slip length zl is taken to be much smaller than the tube diameter. The distance from the axis is r, the viscosity is et, and G = −dp/dz is the pressure drop per unit length along the tube.

In Maxwell's model of the wall, a fraction s1 of the arriving molecules is re-emitted diffusely and the rest is reflected specularly. The shear stress at the wall is t1, the mass density rh, and the mean thermal speed v1 or, where it is written out by its formula, vs. The molecular mass is ms, the pressure pp, and kt is the Boltzmann constant times the temperature.
-/

open Real

namespace SlipFlowOfAGasIn

/-- For the parabolic velocity profile with slip, the pressure force on a coaxial gas cylinder of radius r balances the viscous drag on its side, both taken per unit length. -/
theorem slip_profile_satisfies_force_balance (r a G et zl : ℝ) (hr : 0 < r) (ha : 0 < a) (hG : 0 < G) (het : 0 < et) (hzl : 0 < zl) :
    π * r ^ 2 * G = (-2) * π * r * et * deriv (fun r ↦ G * (a ^ 2 - r ^ 2 + 2 * a * zl) / (4 * et)) r := by
  have hder : HasDerivAt (fun r ↦ G * (a ^ 2 - r ^ 2 + 2 * a * zl) / (4 * et)) _ r :=
    (((((hasDerivAt_id' _).fun_pow 2).const_sub (a ^ 2)).add_const (2 * a * zl)).const_mul G).div_const (4 * et)
  rw [hder.deriv]
  field_simp
  ring

/-- For the same profile, the gas velocity at the wall equals minus the slip length times the radial derivative of the velocity there. -/
theorem slip_profile_satisfies_wall_condition (a G et zl : ℝ) (ha : 0 < a) (hG : 0 < G) (het : 0 < et) (hzl : 0 < zl) :
    G * (a ^ 2 - a ^ 2 + 2 * a * zl) / (4 * et) = (-zl) * deriv (fun r ↦ G * (a ^ 2 - r ^ 2 + 2 * a * zl) / (4 * et)) a := by
  have hder : HasDerivAt (fun r ↦ G * (a ^ 2 - r ^ 2 + 2 * a * zl) / (4 * et)) _ a :=
    (((((hasDerivAt_id' _).fun_pow 2).const_sub (a ^ 2)).add_const (2 * a * zl)).const_mul G).div_const (4 * et)
  rw [hder.deriv]
  ring

/-- With the slip velocity 2(2 − s1)t1/(s1·rh·v1), the tangential momentum that the wall retains from the arriving molecules, per unit area and time, equals the shear stress. -/
theorem slip_velocity_satisfies_maxwell_momentum_balance (s1 t1 rh v1 : ℝ) (hs1 : 0 < s1) (ht1 : 0 < t1) (hrh : 0 < rh) (hv1 : 0 < v1) :
    s1 * (t1 / 2 + rh * v1 * (2 * (2 - s1) * t1 / (s1 * rh * v1)) / 4) = t1 := by
  field_simp
  ring

/-- For an ideal gas, the slip length at a fully diffuse wall, twice the viscosity divided by the product of density and mean thermal speed, equals π·et·vs/(4·pp). -/
theorem diffuse_wall_slip_length_in_terms_of_pressure (et kt ms pp vs : ℝ) (het : 0 < et) (hkt : 0 < kt) (hms : 0 < ms) (hpp : 0 < pp)
    (evs : vs = √(8 * kt / (π * ms))) :
    2 * et / (ms * pp / kt * vs) = π * et * vs / (4 * pp) := by
  subst evs
  grind

end SlipFlowOfAGasIn
